import Mathlib

/-!
# Ion insertion into a thin film: quasi-steady profile and conductance error

Ions enter a film of thickness hs at depth xs = 0 with constant particle flux Js; the face xs = hs blocks them. The diffusion coefficient Ds is constant. At time ts, the quasi-steady concentration is cs + Js·ts/hs + (Js·hs/Ds)·((1 − xs/hs)²/2 − 1/6), with cs the initial uniform concentration.

At quadratic order, the sheet conductance differs from that of a uniform film holding equal charge by s2·Js²·hs³/(90·Ds²), where s2 is the conductivity's second derivative with respect to concentration at the mean concentration. In the error theorem, ts is the pulse duration and dcs the rise in mean concentration.

The last theorem assumes one conduction electron per ion and the conductivity mob·cv/(1 + cv/cs). There cv is the ion concentration, mob = qμ₀ is the elementary charge times the dilute-limit electron mobility, and cs instead denotes the concentration at which the mobility halves.
-/

open Real

namespace IonInsertionIntoAThinFilm

/-- For the quasi-steady profile, the diffusive flux at the entry face, −Ds times the concentration gradient at xs = 0, equals the imposed flux Js. -/
theorem quasi_steady_flux_at_entry_face (ts Js hs Ds cs : ℝ) (hts : 0 < ts) (hJs : 0 < Js) (hhs : 0 < hs) (hDs : 0 < Ds)
    (hcs : 0 < cs) :
    (-Ds) * deriv (fun xs ↦ cs + Js * ts / hs + Js * hs / Ds * ((1 - xs / hs) ^ 2 / 2 - 1 / 6)) 0 = Js := by
  have hder : HasDerivAt (fun xs ↦ cs + Js * ts / hs + Js * hs / Ds * ((1 - xs / hs) ^ 2 / 2 - 1 / 6)) _ 0 :=
    (((((((hasDerivAt_id' _).div_const hs).const_sub 1).fun_pow 2).div_const 2).sub_const (1 / 6)).const_mul (Js * hs / Ds)).const_add (cs + Js * ts / hs)
  rw [hder.deriv]
  grind

/-- The concentration gradient of the quasi-steady profile is zero at the blocking face xs = hs. -/
theorem quasi_steady_gradient_vanishes_at_back_face (ts Js hs Ds cs : ℝ) (hts : 0 < ts) (hJs : 0 < Js) (hhs : 0 < hs) (hDs : 0 < Ds)
    (hcs : 0 < cs) :
    deriv (fun xs ↦ cs + Js * ts / hs + Js * hs / Ds * ((1 - xs / hs) ^ 2 / 2 - 1 / 6)) hs = 0 := by
  have hder : HasDerivAt (fun xs ↦ cs + Js * ts / hs + Js * hs / Ds * ((1 - xs / hs) ^ 2 / 2 - 1 / 6)) _ hs :=
    (((((((hasDerivAt_id' _).div_const hs).const_sub 1).fun_pow 2).div_const 2).sub_const (1 / 6)).const_mul (Js * hs / Ds)).const_add (cs + Js * ts / hs)
  rw [hder.deriv]
  field_simp
  ring

/-- With the flux hs·dcs/ts inserted, the expression for the quadratic-order conductance error equals (hs·s2·dcs²/90)·(τ/ts)², where τ = hs²/Ds is the diffusion time. -/
theorem quadratic_error_in_terms_of_pulse_duration (ts hs Ds dcs s2 : ℝ) (hts : 0 < ts) (hhs : 0 < hs) (hDs : 0 < Ds) (hdcs : 0 < dcs) :
    s2 * (hs * dcs / ts) ^ 2 * hs ^ 3 / (90 * Ds ^ 2) = hs * s2 * dcs ^ 2 / 90 * (hs ^ 2 / (Ds * ts)) ^ 2 := by
  ring

/-- The derivative of the model conductivity mob·cv/(1 + cv/cs) with respect to the concentration cv is mob/(1 + cv/cs)². -/
theorem model_conductivity_concentration_derivative (cs mob cv : ℝ) (hcs : 0 < cs) (hmob : 0 < mob) (hcv : 0 < cv) :
    deriv (fun cv ↦ mob * cv / (1 + cv / cs)) cv = mob / (1 + cv / cs) ^ 2 := by
  have hder : HasDerivAt (fun cv ↦ mob * cv / (1 + cv / cs)) _ cv :=
    ((hasDerivAt_id' _).const_mul mob).fun_div (((hasDerivAt_id' _).div_const cs).const_add 1) (by positivity)
  rw [hder.deriv]
  ring

end IonInsertionIntoAThinFilm
